import Mathlib

/-!
# Node counts of the full Shavitt graph

A full Shavitt graph describes electrons in orbitals at fixed total spin S, with no restriction by spatial symmetry or excitation level. Its nodes are the distinct rows that can be reached from the top row (a, b, c) by removing orbitals, with top and bottom included. For x orbitals and M electrons, the top row has a = M/2 − S, b = 2S and c = x − M/2 − S. The premise is the closed form for the number of nodes, R = (a+1)(c+1)(b+1+d/2) − d(d+1)(d+2)/6, where d is the smaller of a and c. The theorems treat all these quantities as real numbers.
-/

open Real

namespace NodeCountsOfTheFullShavitt

/-- For a top row with a ≥ 1, raising c from 0 to 1 increases the node count from (a+1)(b+1) by (a+1)(b+2) − 1. -/
theorem node_increase_from_c_zero_to_c_one (a b : ℝ) (ha : 0 < a) (hb : 0 < b) :
    (a + 1) * 2 * (b + 1 + 1 / 2) - 1 - (a + 1) * (b + 1) = (a + 1) * (b + 2) - 1 := by
  ring

/-- The node count formula for a ≤ c equals the term (a+1)(b+1+a/2)c times a correction factor, which is 1 plus a term in 1/c. -/
theorem node_count_factored_for_a_le_c (a b c : ℝ) (ha : 0 < a) (hb : 0 < b) (hc : 0 < c) :
    (a + 1) * (c + 1) * (b + 1 + a / 2) - a * (a + 1) * (a + 2) / 6 = (a + 1) * (b + 1 + a / 2) * c * (1 + (1 - a * (a + 2) / (6 * (b + 1 + a / 2))) / c) := by
  field_simp
  ring

/-- For a singlet with at least as many orbitals as electrons, the node count formula becomes (M+2)(M+4)/8 · (x + 1 − 2M/3). -/
theorem singlet_node_count_from_orbitals_and_electrons (x M : ℝ) (hx : 0 < x) (hM : 0 < M) :
    (M / 2 + 1) * (x - M / 2 + 1) * (1 + M / 4) - M / 2 * (M / 2 + 1) * (M / 2 + 2) / 6 = (M + 2) * (M + 4) / 8 * (x + 1 - 2 * M / 3) := by
  ring

/-- For a singlet with as many electrons as orbitals, the singlet node count formula becomes (x+2)(x+3)(x+4)/24. -/
theorem singlet_node_count_at_equal_orbitals_and_electrons (x : ℝ) (hx : 0 < x) :
    (x + 2) * (x + 4) / 8 * (x + 1 - 2 * x / 3) = (x + 2) * (x + 3) * (x + 4) / 24 := by
  ring

end NodeCountsOfTheFullShavitt
